import Mathlib

/-!
# Mass-weighted skewed coordinates for the collinear reaction A + BC → AB + C

Atoms A, B, C (masses ma, mb, mc, total Ms) move classically on a line in this order. Their centre-of-mass-frame velocities are vA, vB, vC; u and w are the time derivatives of the distances R_AB and R_BC. The kinetic energy is that of a unit mass in the coordinates Q₁ = aS·R_AB+bS·cS·R_BC and Q₂ = bS·sS·R_BC. Here aS = √(ma(mb+mc)/Ms), bS = √(mc(ma+mb)/Ms), and cS, sS are the cosine and sine of the skew angle between the entrance and exit valleys.

Near a saddle point of height V‡, the potential is modelled as V‡+½(ff·xq²+2gg·xq·yq+ff·yq²), with positive force constants ff, gg and displacements xq, yq of R_AB, R_BC. In the displacements q1, q2 of Q₁, Q₂, it reads V‡+½(W11·q1²+2W12·q1·q2+W22·q2²). Explicit expressions for the velocities, cS, sS, xq, yq, W11, W12 and W22 are taken as hypotheses.
-/

open Real

namespace MassWeightedSkewedCoordinatesForThe

/-- With the given velocities, the momenta of A and C add up to minus the momentum of B, so the total momentum is zero. -/
theorem total_momentum_vanishes (ma mb mc u w Ms vA vB vC : ℝ) (hma : 0 < ma) (hmb : 0 < mb) (hmc : 0 < mc)
    (eMs : Ms = ma + mb + mc) (evA : vA = (-((mb + mc) * u + mc * w)) / Ms)
    (evB : vB = (ma * u - mc * w) / Ms) (evC : vC = (ma * u + (ma + mb) * w) / Ms) :
    ma * vA + mc * vC = (-mb) * vB := by
  subst evC evB evA eMs
  ring

/-- Inserting the distance displacements xq = (q1 − q2·cS/sS)/aS and yq = q2/(bS·sS) into the first mass-weighted coordinate, aS·xq + bS·cS·yq, gives back q1. -/
theorem inverse_transformation_recovers_q1 (ma mb mc q1 q2 Ms aS bS cS sS xq yq : ℝ) (hma : 0 < ma) (hmb : 0 < mb) (hmc : 0 < mc)
    (eMs : Ms = ma + mb + mc) (eaS : aS = √(ma * (mb + mc) / Ms))
    (ebS : bS = √(mc * (ma + mb) / Ms)) (ecS : cS = √(ma * mc / ((ma + mb) * (mb + mc))))
    (esS : sS = √(mb * Ms / ((ma + mb) * (mb + mc)))) (exq : xq = (q1 - q2 * cS / sS) / aS)
    (eyq : yq = q2 / (bS * sS)) :
    aS * xq + bS * cS * yq = q1 := by
  subst eyq exq esS ecS ebS eaS eMs
  field_simp
  ring

/-- The determinant W11·W22 − W12² of the mass-weighted force-constant matrix at the saddle point equals (ff² − gg²)/(aS²·bS²·sS²). -/
theorem mass_weighted_force_constant_determinant (ma mb mc ff gg Ms aS W11 bS cS sS W12 W22 : ℝ) (hma : 0 < ma) (hmb : 0 < mb)
    (hmc : 0 < mc) (hff : 0 < ff) (hgg : 0 < gg) (eMs : Ms = ma + mb + mc)
    (eaS : aS = √(ma * (mb + mc) / Ms)) (eW11 : W11 = ff / aS ^ 2)
    (ebS : bS = √(mc * (ma + mb) / Ms)) (ecS : cS = √(ma * mc / ((ma + mb) * (mb + mc))))
    (esS : sS = √(mb * Ms / ((ma + mb) * (mb + mc))))
    (eW12 : W12 = (gg / (aS * bS) - ff * cS / aS ^ 2) / sS)
    (eW22 : W22 = (ff * cS ^ 2 / aS ^ 2 - 2 * gg * cS / (aS * bS) + ff / bS ^ 2) / sS ^ 2) :
    W11 * W22 - W12 ^ 2 = (ff ^ 2 - gg ^ 2) / (aS ^ 2 * bS ^ 2 * sS ^ 2) := by
  subst eW22 eW12 esS ecS ebS eW11 eaS eMs
  ring

/-- The ratio of the off-diagonal mass-weighted force constant W12 to the diagonal one W11 equals (gg·aS/(ff·bS) − cS)/sS. -/
theorem off_diagonal_to_diagonal_force_constant_ratio (ma mb mc ff gg Ms aS W11 bS cS sS W12 : ℝ) (hma : 0 < ma) (hmb : 0 < mb) (hmc : 0 < mc)
    (hff : 0 < ff) (hgg : 0 < gg) (eMs : Ms = ma + mb + mc)
    (eaS : aS = √(ma * (mb + mc) / Ms)) (eW11 : W11 = ff / aS ^ 2)
    (ebS : bS = √(mc * (ma + mb) / Ms)) (ecS : cS = √(ma * mc / ((ma + mb) * (mb + mc))))
    (esS : sS = √(mb * Ms / ((ma + mb) * (mb + mc))))
    (eW12 : W12 = (gg / (aS * bS) - ff * cS / aS ^ 2) / sS) :
    W12 / W11 = (gg * aS / (ff * bS) - cS) / sS := by
  subst eW12 esS ecS ebS eW11 eaS eMs
  field_simp

end MassWeightedSkewedCoordinatesForThe
